import Mathlib

/-!
# Boron diffusion from a line source and the p–n junction radius

A long, narrow boron stripe on the surface of n-type silicon is treated as a line source at time zero. The diffusivity D is constant and the same in all directions, there is no drift, the surface reflects boron, and the silicon extends without limit below and beside the stripe. The junction lies where the boron concentration equals the uniform donor concentration C_B; it is a semicircle around the stripe.

ml is the number of boron atoms per unit length of the stripe, and q = Dt is the diffusivity times the diffusion time. x is the distance from the stripe along the surface, perpendicular to the stripe, and z is the depth below the surface. aa = ml/(2π·C_B) is the value of q at which the junction radius has shrunk to zero. The squared junction radius is 4·q·ln(aa/q).
-/

open Real

namespace BoronDiffusionFromALineSource

/-- The derivative of the line-source boron concentration with respect to depth is zero at the surface, at any distance x > 0 from the stripe. -/
theorem concentration_depth_derivative_zero_at_surface (ml q x : ℝ) (hml : 0 < ml) (hq : 0 < q) (hx : 0 < x) :
    deriv (fun z ↦ ml / (2 * π * q) * exp ((-(x ^ 2 + z ^ 2)) / (4 * q))) 0 = 0 := by
  have hder : HasDerivAt (fun z ↦ ml / (2 * π * q) * exp ((-(x ^ 2 + z ^ 2)) / (4 * q))) _ 0 :=
    ((((hasDerivAt_id' _).fun_pow 2).const_add (x ^ 2)).fun_neg.div_const (4 * q)).exp.const_mul (ml / (2 * π * q))
  rw [hder.deriv]
  ring

/-- The derivative of the squared junction radius 4·q·ln(aa/q) with respect to q is 4·(ln(aa/q) − 1). -/
theorem deriv_squared_junction_radius (q aa : ℝ) (hq : 0 < q) (haa : 0 < aa) :
    deriv (fun q ↦ 4 * q * log (aa / q)) q = 4 * (log (aa / q) - 1) := by
  have hder : HasDerivAt (fun q ↦ 4 * q * log (aa / q)) _ q :=
    ((hasDerivAt_id' _).const_mul 4).fun_mul (((hasDerivAt_const _ aa).fun_div (hasDerivAt_id' _) (by positivity)).log (by positivity))
  rw [hder.deriv]
  field_simp
  ring

end BoronDiffusionFromALineSource
